# The Curzon–Ahlborn engine: its greatest steady power and the efficiency there

An engine runs steadily between baths at absolute temperatures 4 and 1, in some unit. Each contact passes one unit of heat current per unit of temperature difference. The working medium takes up heat at temperature $x$ and gives off heat at temperature $y$, so it draws $4-x$ and rejects $y-1$; the difference is the power. If the medium produces no entropy, then $(4-x)/x=(y-1)/y$, which is the same as $4/x+1/y=2$. Three operating points show what happens:

- At $x=4$, $y=1$ the contacts have no temperature drop. No heat flows, and the power is 0.
- At $x=y=5/2$ a heat current $3/2$ flows, but all of it is rejected. The power is again 0.
- At $x=3$, $y=3/2$ the engine draws 1 and rejects $1/2$. The power is $1/2$ and the efficiency is $1/2$, against a Carnot value of $3/4$.

Heat needs a temperature drop at the contacts to flow, and a temperature drop across the medium to be turned into work. The problem is to find the division of the total drop that gives the most power, for any conductances and bath temperatures, and the efficiency at that point.

## Heat currents, power and entropy

Let the hot bath have absolute temperature $T_h$ and the cold bath $T_c$. The thermal conductances $K_h$ and $K_c$ give the heat current through each contact per unit of temperature difference. All quantities are real numbers in consistent units. The letters $x$ and $y$ stand for the working temperatures themselves, not for the drops across the contacts, for which they are sometimes used.

```lean
import Mathlib

open Real

namespace CurzonAhlborn

noncomputable section
```

The heat current drawn is $J_h=K_h(T_h-x)$.

```lean
/-- Heat current from the hot bath at `Th` into the working medium at `x`, through a contact
of thermal conductance `Kh`. -/
def heatIn (Kh Th x : ℝ) : ℝ := Kh * (Th - x)
```

The heat current rejected is $J_c=K_c(y-T_c)$.

```lean
/-- Heat current from the working medium at `y` into the cold bath at `Tc`, through a contact
of thermal conductance `Kc`. -/
def heatOut (Kc Tc y : ℝ) : ℝ := Kc * (y - Tc)
```

By energy conservation in the steady state, the power is $P=J_h-J_c$.

```lean
/-- Power delivered by the engine: heat drawn minus heat rejected, per unit time. -/
def power (Kh Kc Th Tc x y : ℝ) : ℝ := heatIn Kh Th x - heatOut Kc Tc y
```

The entropy balance $J_h/x=J_c/y$ is a hypothesis about the medium: it works reversibly inside, and entropy is produced only in the contacts.

```lean
/-- The working medium takes up and gives off entropy at equal rates, for nonzero working
temperatures `x` and `y`. -/
def EntropyBalance (Kh Kc Th Tc x y : ℝ) : Prop :=
  heatIn Kh Th x / x = heatOut Kc Tc y / y
```

The efficiency is $\eta=P/J_h$. Its expression in terms of $x$ and $y$ is left to be derived.

```lean
/-- Efficiency: power divided by the heat current drawn, for a nonzero heat current. -/
def efficiency (Kh Kc Th Tc x y : ℝ) : ℝ := power Kh Kc Th Tc x y / heatIn Kh Th x
```

Three abbreviations follow, each explained in the part where it first enters: a conductance in (c), a candidate for the greatest power in (d) and a mean of square roots in (f).

```lean
/-- Conductance of the two contacts in series, for `Kh + Kc ≠ 0`. -/
def seriesK (Kh Kc : ℝ) : ℝ := Kh * Kc / (Kh + Kc)

/-- The Curzon-Ahlborn power, for `Kh + Kc ≠ 0` and nonnegative bath temperatures. -/
def maxPower (Kh Kc Th Tc : ℝ) : ℝ := seriesK Kh Kc * (√Th - √Tc) ^ 2

/-- Conductance-weighted mean of the square roots of the bath temperatures, for
`Kh + Kc ≠ 0` and nonnegative bath temperatures. -/
def meanRoot (Kh Kc Th Tc : ℝ) : ℝ := (Kh * √Th + Kc * √Tc) / (Kh + Kc)
```

Both contacts work all the time here. Curzon and Ahlborn's original model is a cycle that touches one bath at a time, so the durations of the strokes have to be optimised as well. If the strokes without bath contact take negligible time, the efficiency at greatest power is the same as here, but the greatest average power has $(\sqrt{K_h}+\sqrt{K_c})^2$ in place of the denominator $K_h+K_c$ in (h). That a real device has heat currents of this linear form, with constant conductances and no heat leak between the baths, must be established separately for that device.

The efficiency at maximum power of this model is a common point of comparison for thermoelectric and quantum-dot engines, although the derivation applies only to linear contacts and an internally reversible medium.

## (a) Power as a fraction of the heat drawn

For $x,y>0$ and balanced entropy, show that
$$P=J_h\left(1-\frac yx\right).$$

The balance gives $J_c=J_h\,y/x$. Substituting this into $P=J_h-J_c$ gives the result.

In the code, `div_eq_div_iff` clears the denominators of the balance, `e` is the formula for $J_c$, and `ring` collects the terms.

```lean
variable {Kh Kc Th Tc x y : ℝ}

/-- With balanced entropy and positive working temperatures, the power is the heat current
drawn times `1 - y / x`. -/
theorem power_eq (hx : 0 < x) (hy : 0 < y) (h : EntropyBalance Kh Kc Th Tc x y) :
    power Kh Kc Th Tc x y = heatIn Kh Th x * (1 - y / x) := by
  have h' := (div_eq_div_iff hx.ne' hy.ne').mp h
  have e : heatOut Kc Tc y = heatIn Kh Th x * y / x := by
    rw [eq_div_iff hx.ne']
    exact h'.symm
  rw [power, e]
  ring
```

## (b) Efficiency from the working temperatures

If in addition $J_h\neq0$, show that
$$\eta=1-\frac yx.$$

Divide the result of (a) by $J_h$. This is the Carnot formula with the working temperatures in place of the bath temperatures. The hypothesis `hq` excludes a vanishing heat current, for which Lean would set the quotient to 0.

```lean
/-- With balanced entropy, positive working temperatures and a nonzero heat current drawn,
the efficiency is `1 - y / x`. -/
theorem efficiency_eq (hx : 0 < x) (hy : 0 < y) (h : EntropyBalance Kh Kc Th Tc x y)
    (hq : heatIn Kh Th x ≠ 0) : efficiency Kh Kc Th Tc x y = 1 - y / x := by
  rw [efficiency, power_eq hx hy h, mul_div_cancel_left₀ _ hq]
```

## (c) Heat drawn as a function of one ratio

Let $K_h,K_c>0$, and let $K=K_hK_c/(K_h+K_c)$ be the conductance of the two contacts in series, `seriesK` in the code. For $x,y>0$ and balanced entropy, show that
$$J_h=K\left(T_h-T_c\,\frac xy\right).$$

Written out, the balance is $K_hT_h/x-K_h=K_c-K_cT_c/y$. Collect the constants and multiply by $x$:
$$(K_h+K_c)\,x=K_hT_h+K_cT_c\,\frac xy .$$
Therefore
$$(K_h+K_c)J_h=K_h\left[(K_h+K_c)T_h-K_hT_h-K_cT_c\frac xy\right]=K_hK_c\left(T_h-T_c\frac xy\right),$$
and division by $K_h+K_c$ finishes the calculation. Together with (a), this makes the power a function of the single variable $y/x$.

The Lean proof brings the claim to a form without denominators. What remains is $K_h$ times the cleared balance `h'`, which `linear_combination` confirms.

```lean
/-- With balanced entropy, positive conductances and positive working temperatures, the heat
current drawn depends on the working temperatures only through their ratio. -/
theorem heatIn_eq (hKh : 0 < Kh) (hKc : 0 < Kc) (hx : 0 < x) (hy : 0 < y)
    (h : EntropyBalance Kh Kc Th Tc x y) :
    heatIn Kh Th x = seriesK Kh Kc * (Th - Tc * x / y) := by
  have h' := (div_eq_div_iff hx.ne' hy.ne').mp h
  have hK : Kh + Kc ≠ 0 := (add_pos hKh hKc).ne'
  have e : Th - Tc * x / y = (Th * y - Tc * x) / y := by
    rw [sub_div, mul_div_cancel_right₀ _ hy.ne']
  rw [seriesK, e, div_mul_div_comm, eq_div_iff (mul_ne_zero hK hy.ne')]
  unfold heatIn heatOut at *
  linear_combination Kh * h'
```

## (d) The shortfall as a square

Let the bath temperatures also be positive, and set $P^*=K(\sqrt{T_h}-\sqrt{T_c})^2$, called `maxPower`. Under the conditions of (c), show that
$$P^*-P=\frac{K\left(\sqrt{T_h}\,y-\sqrt{T_c}\,x\right)^2}{xy}.$$

Write $a=\sqrt{T_h}$, $b=\sqrt{T_c}$ and $r=y/x$. Parts (a) and (c) give
$$P=K\left(a^2-\frac{b^2}{r}\right)(1-r)=K\left(a^2+b^2-a^2r-\frac{b^2}{r}\right).$$
Subtract this from $P^*=K(a^2+b^2-2ab)$:
$$P^*-P=K\left(a^2r+\frac{b^2}{r}-2ab\right)=\frac{K(ar-b)^2}{r}=\frac{K(ay-bx)^2}{xy}.$$

The auxiliary statement `key` is this identity for arbitrary real $K,a,b$, proved by `field_simp` and `ring`. Then `Real.sq_sqrt` turns $a^2$ and $b^2$ back into temperatures. No derivative is taken, and neither bath has to be the hotter one.

```lean
/-- For positive conductances and temperatures and balanced entropy, the shortfall from the
Curzon-Ahlborn power is an explicit multiple of a square. -/
theorem power_shortfall (hKh : 0 < Kh) (hKc : 0 < Kc) (hTh : 0 < Th) (hTc : 0 < Tc)
    (hx : 0 < x) (hy : 0 < y) (h : EntropyBalance Kh Kc Th Tc x y) :
    maxPower Kh Kc Th Tc - power Kh Kc Th Tc x y =
      seriesK Kh Kc * (√Th * y - √Tc * x) ^ 2 / (x * y) := by
  -- the identity, with the bath temperatures written as squares
  have key : ∀ K a b : ℝ, K * (a - b) ^ 2 - K * (a ^ 2 - b ^ 2 * x / y) * (1 - y / x) =
      K * (a * y - b * x) ^ 2 / (x * y) := by
    intro K a b
    field_simp
    ring
  have k := key (seriesK Kh Kc) (√Th) (√Tc)
  rw [Real.sq_sqrt hTh.le, Real.sq_sqrt hTc.le] at k
  rw [maxPower, power_eq hx hy h, heatIn_eq hKh hKc hx hy h]
  exact k
```

## (e) The ratio at which the shortfall vanishes

Under the conditions of (d), show that
$$P=P^*\quad\Longleftrightarrow\quad\frac yx=\sqrt{\frac{T_c}{T_h}}.$$

Since $K$, $x$ and $y$ are positive, the shortfall is zero exactly when $\sqrt{T_h}\,y=\sqrt{T_c}\,x$. Division by $\sqrt{T_h}\,x$ gives the stated ratio. For the baths at 4 and 1 it is $1/2$, as at the third operating point of the example.

The code first writes the ratio condition as a product equation. In the forward direction, `z1`, `z2` and `z3` remove the denominator, the factor $K$ and the square in turn. In the other direction the square is zero, and so is the shortfall.

```lean
/-- For positive conductances and temperatures and balanced entropy, the power reaches the
Curzon-Ahlborn value exactly when `y / x = √(Tc / Th)`. -/
theorem power_eq_maxPower_iff (hKh : 0 < Kh) (hKc : 0 < Kc) (hTh : 0 < Th) (hTc : 0 < Tc)
    (hx : 0 < x) (hy : 0 < y) (h : EntropyBalance Kh Kc Th Tc x y) :
    power Kh Kc Th Tc x y = maxPower Kh Kc Th Tc ↔ y / x = √(Tc / Th) := by
  have d := power_shortfall hKh hKc hTh hTc hx hy h
  have hK : 0 < seriesK Kh Kc := div_pos (mul_pos hKh hKc) (add_pos hKh hKc)
  rw [Real.sqrt_div hTc.le, div_eq_div_iff hx.ne' (Real.sqrt_pos.2 hTh).ne']
  constructor
  · intro hp
    -- no shortfall, so the square vanishes
    have z : seriesK Kh Kc * (√Th * y - √Tc * x) ^ 2 / (x * y) = 0 := by linarith
    have z1 := (div_eq_zero_iff.1 z).resolve_right (mul_pos hx hy).ne'
    have z2 := (mul_eq_zero.1 z1).resolve_left hK.ne'
    have z3 := (pow_eq_zero_iff two_ne_zero).1 z2
    linarith
  · intro hr
    have e : √Th * y - √Tc * x = 0 := by linarith
    have d0 : maxPower Kh Kc Th Tc - power Kh Kc Th Tc x y = 0 := by
      rw [d, e]
      simp
    linarith
```

## (f) Working temperatures with the required ratio

It remains to see whether the entropy balance permits that ratio. Let
$$s=\frac{K_h\sqrt{T_h}+K_c\sqrt{T_c}}{K_h+K_c},$$
which is `meanRoot`. For positive conductances and bath temperatures, show that the balance holds at
$$x=\sqrt{T_h}\,s,\qquad y=\sqrt{T_c}\,s.$$

With $a$ and $b$ as in (d), the two entropy currents are
$$\frac{J_h}{x}=\frac{K_h(a^2-as)}{as}=\frac{K_h(a-s)}{s},\qquad \frac{J_c}{y}=\frac{K_c(bs-b^2)}{bs}=\frac{K_c(s-b)}{s}.$$
They agree when $K_h(a-s)=K_c(s-b)$, that is, when $(K_h+K_c)s=K_ha+K_cb$, which is the definition of $s$. In the example $s=3/2$, so $x=3$ and $y=3/2$.

The equation $(K_h+K_c)s=K_ha+K_cb$ is `hm` in the code. The final `linear_combination` combines it with `hA` and `hB`, which say that the square roots square to the bath temperatures.

```lean
/-- For positive conductances and bath temperatures, the working temperatures `√Th * s` and
`√Tc * s`, with `s` the weighted mean root, balance the entropy. -/
theorem optimal_balance (hKh : 0 < Kh) (hKc : 0 < Kc) (hTh : 0 < Th) (hTc : 0 < Tc) :
    EntropyBalance Kh Kc Th Tc (√Th * meanRoot Kh Kc Th Tc) (√Tc * meanRoot Kh Kc Th Tc) := by
  have ha := Real.sqrt_pos.2 hTh
  have hb := Real.sqrt_pos.2 hTc
  have hs : 0 < meanRoot Kh Kc Th Tc := by unfold meanRoot; positivity
  have hm : meanRoot Kh Kc Th Tc * (Kh + Kc) = Kh * √Th + Kc * √Tc :=
    div_mul_cancel₀ _ (add_pos hKh hKc).ne'
  have hA := Real.sq_sqrt hTh.le
  have hB := Real.sq_sqrt hTc.le
  unfold EntropyBalance heatIn heatOut
  rw [div_eq_div_iff (mul_pos ha hs).ne' (mul_pos hb hs).ne']
  linear_combination (-(√Th * √Tc * meanRoot Kh Kc Th Tc)) * hm
    - Kh * √Tc * meanRoot Kh Kc Th Tc * hA - Kc * √Th * meanRoot Kh Kc Th Tc * hB
```

## (g) Between half the Carnot value and the Carnot value

For $0<T_c<T_h$, show that
$$\frac12\left(1-\frac{T_c}{T_h}\right)<1-\sqrt{\frac{T_c}{T_h}}<1-\frac{T_c}{T_h}.$$

Put $q=\sqrt{T_c/T_h}$, so that $0<q<1$. The two gaps are
$$(1-q)-\tfrac12(1-q^2)=\tfrac12(1-q)^2>0,\qquad (1-q^2)-(1-q)=q(1-q)>0.$$
The example has $3/8<1/2<3/4$.

The two final calls of `nlinarith` receive exactly these positive products, $(1-q)^2$ and $q(1-q)$.

```lean
/-- For `0 < Tc < Th`, the value `1 - √(Tc / Th)` lies strictly between half the Carnot
efficiency and the Carnot efficiency. -/
theorem between_half_carnot_and_carnot (hTc : 0 < Tc) (hT : Tc < Th) :
    (1 - Tc / Th) / 2 < 1 - √(Tc / Th) ∧ 1 - √(Tc / Th) < 1 - Tc / Th := by
  have hTh := hTc.trans hT
  have ht : 0 < Tc / Th := div_pos hTc hTh
  have ht1 : Tc / Th < 1 := (div_lt_one hTh).2 hT
  have r0 := Real.sqrt_pos.2 ht
  have r2 := Real.sq_sqrt ht.le
  have r1 : √(Tc / Th) < 1 := by nlinarith
  constructor
  · nlinarith [pow_pos (sub_pos.2 r1) 2]
  · nlinarith [mul_pos r0 (sub_pos.2 r1)]
```

## (h) Greatest power and its efficiency

Let $K_h,K_c>0$ and $0<T_c<T_h$. Show that the greatest power over all $x,y>0$ with balanced entropy is
$$\frac{K_hK_c\left(\sqrt{T_h}-\sqrt{T_c}\right)^2}{K_h+K_c},$$
and that every operating point that reaches it has
$$J_h>0,\qquad \eta=1-\sqrt{\frac{T_c}{T_h}}.$$

The stated power is $P^*$. The shortfall in (d) is never negative, so $P\le P^*$. The temperatures in (f) balance the entropy and have the ratio required by (e), so $P^*$ is attained.

Now take any operating point with $P=P^*$. By (e), $y/x=\sqrt{T_c/T_h}<1$, so $1-y/x>0$. The power $P^*$ is positive because the bath temperatures differ. By (a), $J_h$ is then positive too, and (b) gives the efficiency. By (g), it lies strictly between half the Carnot value and the Carnot value.

In Lean, the set contains each real number `P` that is the power at some admissible `x` and `y`. `IsGreatest` says that the stated value belongs to this set and that no member exceeds it. The second half of the theorem ranges over every maximiser, not just the one from (f). The `refine` line splits the proof into attainment, upper bound and properties of the maximisers; the derivation above took the upper bound before attainment.

```lean
/-- Curzon-Ahlborn: for positive conductances and `0 < Tc < Th`, the greatest power at balanced
entropy and positive working temperatures is `Kh Kc (√Th - √Tc)² / (Kh + Kc)`. Every operating
point that reaches it draws heat from the hot bath and has efficiency `1 - √(Tc / Th)`. -/
theorem curzon_ahlborn (hKh : 0 < Kh) (hKc : 0 < Kc) (hTc : 0 < Tc) (hT : Tc < Th) :
    IsGreatest {P | ∃ x y, 0 < x ∧ 0 < y ∧ EntropyBalance Kh Kc Th Tc x y ∧
      P = power Kh Kc Th Tc x y} (Kh * Kc * (√Th - √Tc) ^ 2 / (Kh + Kc)) ∧
    ∀ x y, 0 < x → 0 < y → EntropyBalance Kh Kc Th Tc x y →
      power Kh Kc Th Tc x y = Kh * Kc * (√Th - √Tc) ^ 2 / (Kh + Kc) →
      0 < heatIn Kh Th x ∧ efficiency Kh Kc Th Tc x y = 1 - √(Tc / Th) := by
  have hTh := hTc.trans hT
  have hM : Kh * Kc * (√Th - √Tc) ^ 2 / (Kh + Kc) = maxPower Kh Kc Th Tc := by
    unfold maxPower seriesK
    ring
  rw [hM]
  refine ⟨⟨?_, ?_⟩, ?_⟩
  · -- the explicit optimal temperatures attain the bound
    have hs : 0 < meanRoot Kh Kc Th Tc := by unfold meanRoot; positivity
    have hx := mul_pos (Real.sqrt_pos.2 hTh) hs
    have hy := mul_pos (Real.sqrt_pos.2 hTc) hs
    have hb := optimal_balance hKh hKc hTh hTc
    refine ⟨_, _, hx, hy, hb, ((power_eq_maxPower_iff hKh hKc hTh hTc hx hy hb).2 ?_).symm⟩
    rw [Real.sqrt_div hTc.le, mul_div_mul_right _ _ hs.ne']
  · -- the shortfall is never negative
    rintro P ⟨x, y, hx, hy, hb, rfl⟩
    have d := power_shortfall hKh hKc hTh hTc hx hy hb
    have : 0 ≤ seriesK Kh Kc * (√Th * y - √Tc * x) ^ 2 / (x * y) := by
      unfold seriesK
      positivity
    linarith
  · intro x y hx hy hb hp
    have hr := (power_eq_maxPower_iff hKh hKc hTh hTc hx hy hb).1 hp
    have hc := (between_half_carnot_and_carnot hTc hT).1
    have ht1 : Tc / Th < 1 := (div_lt_one hTh).2 hT
    have h1 : 0 < 1 - y / x := by rw [hr]; linarith
    have hpos : 0 < maxPower Kh Kc Th Tc :=
      mul_pos (div_pos (mul_pos hKh hKc) (add_pos hKh hKc))
        (pow_pos (sub_pos.2 (Real.sqrt_lt_sqrt hTc.le hT)) 2)
    -- positive power at a positive Carnot factor needs a positive heat current
    have hq : 0 < heatIn Kh Th x := by
      rw [← hp, power_eq hx hy hb] at hpos
      exact pos_of_mul_pos_left hpos h1.le
    exact ⟨hq, by rw [efficiency_eq hx hy hb hq.ne', hr]⟩

end

end CurzonAhlborn
```

```lean
#print axioms CurzonAhlborn.curzon_ahlborn
```

```
'CurzonAhlborn.curzon_ahlborn' depends on axioms: [propext, Classical.choice, Quot.sound]
```

## An engine that stores entropy

Without the entropy balance the bound fails. Take the baths at 4 and 1 with unit conductances again, and set $x=y=1$. The engine draws 3 and rejects nothing, so its power is 3, six times the greatest balanced value $1/2$. The medium takes up entropy at rate 3 and gives off none, which no steady state allows. The example shows that the bound needs some condition to stop the medium from taking up more entropy than it gives off; it does not show that the two rates must be equal.
